import Mathlib

/-!
# Error propagation for magnetically damped disk pumping

A wide disk rotates at angular speed q above a conducting Newtonian liquid in a uniform vertical magnetic field b, and draws the liquid towards itself. Two flow readings are used: w is the inflow speed far from the disk, and k is the limit of inflow speed divided by squared distance from the disk, as that distance goes to zero. From them follow the interaction parameter Ns = ss·b²/q, the kinematic viscosity nus, and ss, the electrical conductivity divided by the density.

The formulas for Ns, nus and ss are taken from the steady, laminar, axisymmetric flow below an infinite no-slip disk at large Ns, with no radial electric field and negligible induced magnetic field. The relative standard errors of w, k and b are ew, ek and eb. These errors are independent, and q is error-free.
-/

open Real

namespace ErrorPropagationForMagneticallyDampedDisk

/-- To first order, the squared standard error of the interaction parameter inferred from the two flow readings is Ns²(ew² + ek²)/4. -/
theorem interaction_parameter_variance (q w k ew ek Ns : ℝ) (hq : 0 < q) (hw : 0 < w) (hk : 0 < k) (hew : 0 < ew) (hek : 0 < ek)
    (eNs : Ns = q / (3 * √(w * k))) :
    (deriv (fun w ↦ q / (3 * √(w * k))) w * w * ew) ^ 2 + (deriv (fun k ↦ q / (3 * √(w * k))) k * k * ek) ^ 2 = Ns ^ 2 * (ew ^ 2 + ek ^ 2) / 4 := by
  subst eNs
  have hder1 : HasDerivAt (fun w ↦ q / (3 * √(w * k))) _ w :=
    (hasDerivAt_const _ q).fun_div ((((hasDerivAt_id' _).mul_const k).sqrt (by positivity)).const_mul 3) (by positivity)
  have hder2 : HasDerivAt (fun k ↦ q / (3 * √(w * k))) _ k :=
    (hasDerivAt_const _ q).fun_div ((((hasDerivAt_id' _).const_mul w).sqrt (by positivity)).const_mul 3) (by positivity)
  rw [hder1.deriv, hder2.deriv]
  grind

/-- To first order, the squared standard error of the kinematic viscosity inferred from the two flow readings is nus²(ew² + 9ek²)/4. -/
theorem kinematic_viscosity_variance (q w k ew ek nus : ℝ) (hq : 0 < q) (hw : 0 < w) (hk : 0 < k) (hew : 0 < ew)
    (hek : 0 < ek) (enus : nus = q ^ 2 * √w / (3 * (√k) ^ 3)) :
    (deriv (fun w ↦ q ^ 2 * √w / (3 * (√k) ^ 3)) w * w * ew) ^ 2 + (deriv (fun k ↦ q ^ 2 * √w / (3 * (√k) ^ 3)) k * k * ek) ^ 2 = nus ^ 2 * (ew ^ 2 + 9 * ek ^ 2) / 4 := by
  subst enus
  have hder1 : HasDerivAt (fun w ↦ q ^ 2 * √w / (3 * (√k) ^ 3)) _ w :=
    (((hasDerivAt_id' _).sqrt (by positivity)).const_mul (q ^ 2)).div_const (3 * (√k) ^ 3)
  have hder2 : HasDerivAt (fun k ↦ q ^ 2 * √w / (3 * (√k) ^ 3)) _ k :=
    (hasDerivAt_const _ (q ^ 2 * √w)).fun_div ((((hasDerivAt_id' _).sqrt (by positivity)).fun_pow 3).const_mul 3) (by positivity)
  rw [hder1.deriv, hder2.deriv]
  grind

/-- To first order, the squared standard error of the ratio of conductivity to density, inferred from the two flow readings and the magnetic field, is ss²((ew² + ek²)/4 + 4eb²). -/
theorem conductivity_density_ratio_variance (q w k b ew ek eb ss : ℝ) (hq : 0 < q) (hw : 0 < w) (hk : 0 < k) (hb : 0 < b)
    (hew : 0 < ew) (hek : 0 < ek) (heb : 0 < eb) (ess : ss = q ^ 2 / (3 * b ^ 2 * √(w * k))) :
    (deriv (fun w ↦ q ^ 2 / (3 * b ^ 2 * √(w * k))) w * w * ew) ^ 2 + (deriv (fun k ↦ q ^ 2 / (3 * b ^ 2 * √(w * k))) k * k * ek) ^ 2 + (deriv (fun b ↦ q ^ 2 / (3 * b ^ 2 * √(w * k))) b * b * eb) ^ 2 = ss ^ 2 * ((ew ^ 2 + ek ^ 2) / 4 + 4 * eb ^ 2) := by
  subst ess
  have hder1 : HasDerivAt (fun w ↦ q ^ 2 / (3 * b ^ 2 * √(w * k))) _ w :=
    (hasDerivAt_const _ (q ^ 2)).fun_div ((((hasDerivAt_id' _).mul_const k).sqrt (by positivity)).const_mul (3 * b ^ 2)) (by positivity)
  have hder2 : HasDerivAt (fun k ↦ q ^ 2 / (3 * b ^ 2 * √(w * k))) _ k :=
    (hasDerivAt_const _ (q ^ 2)).fun_div ((((hasDerivAt_id' _).const_mul w).sqrt (by positivity)).const_mul (3 * b ^ 2)) (by positivity)
  have hder3 : HasDerivAt (fun b ↦ q ^ 2 / (3 * b ^ 2 * √(w * k))) _ b :=
    (hasDerivAt_const _ (q ^ 2)).fun_div ((((hasDerivAt_id' _).fun_pow 2).const_mul 3).mul_const (√(w * k))) (by positivity)
  rw [hder1.deriv, hder2.deriv, hder3.deriv]
  grind

end ErrorPropagationForMagneticallyDampedDisk
